import Mathlib

/-!
# Tunnel current in a floating-gate cell programmed with a voltage staircase

A floating-gate cell is programmed with rectangular pulses of length TT, each higher by a step D; tt is time since pulse start. The uniform oxide field E drives the Fowler–Nordheim current density J = AA·E²·exp(−BB/E), with AA, BB constant. All tunnelling charge stays stored, so dE/dt = −kk·J during a pulse, where kk = (1−a)/ε, with coupling ratio a and oxide permittivity ε. Each step raises E by ΔE. In a steady staircase all pulses start at the same field; their mean current density J_av flows at the field EE. The threshold voltage rises at the rate D·J/(J_av·TT). With the exponent linearised about EE and the prefactor fixed, the reciprocal current u = J_av/J grows by sx·tt/TT, and each step multiplies it by exp(−sx), where sx = BB·ΔE/EE². The symbol y is the oxide field or, in the full-law transient, its initial value.
-/

open Real

namespace TunnelCurrentInAFloatingGate

/-- The tunnelling exponent −BB/y equals its linearisation about the reference field EE minus the remainder BB·(y − EE)²/(EE²·y). -/
theorem tunnelling_exponent_eq_linear_part_sub_remainder (y EE BB : ℝ) (hy : 0 < y) (hEE : 0 < EE) (hBB : 0 < BB) :
    (-BB) / y = (-BB) / EE + BB * (y - EE) / EE ^ 2 - BB * (y - EE) ^ 2 / (EE ^ 2 * y) := by
  field_simp
  ring

/-- In the linearised model, the initial reciprocal current u* = sx/(exp(sx) − 1) is reproduced after one pulse, which adds sx, and one voltage step, which multiplies by exp(−sx). -/
theorem steady_reciprocal_current_is_fixed_point (sx : ℝ) (hsx : 0 < sx) (hne : exp sx - 1 ≠ 0) :
    (sx / (exp sx - 1) + sx) * exp (-sx) = sx / (exp sx - 1) := by
  simp only [Real.exp_add, Real.exp_sub, Real.exp_neg]
  field_simp
  ring

/-- In a steady pulse of the linearised model, the relative current J/J_av = 1/(u* + sx·tt/TT), with u* = sx/(exp(sx) − 1), equals R/(1 + tt/τ). Here R = (exp(sx) − 1)/sx is the ratio of initial to average current and τ = TT/(exp(sx) − 1). -/
theorem steady_current_decays_hyperbolically (sx tt TT : ℝ) (hsx : 0 < sx) (htt : 0 < tt) (hTT : 0 < TT)
    (hne : sx / (exp sx - 1) + sx * tt / TT ≠ 0) (hne1 : exp sx - 1 ≠ 0)
    (hne2 : 1 + tt * (exp sx - 1) / TT ≠ 0) :
    1 / (sx / (exp sx - 1) + sx * tt / TT) = (exp sx - 1) / sx / (1 + tt * (exp sx - 1) / TT) := by
  field_simp

/-- With τ = TT/(exp(sx) − 1), the time derivative of ln(1 + tt/τ)/sx, the threshold shift in units of D during a steady pulse of the linearised model, equals the relative current J/J_av divided by the pulse length TT. -/
theorem threshold_shift_rate_eq_relative_current_div_pulse_length (sx tt TT : ℝ) (hsx : 0 < sx) (htt : 0 < tt) (hTT : 0 < TT)
    (hne : 1 + tt * (exp sx - 1) / TT ≠ 0) :
    deriv (fun tt ↦ log (1 + tt * (exp sx - 1) / TT) / sx) tt = (exp sx - 1) / sx / (1 + tt * (exp sx - 1) / TT) / TT := by
  have hder : HasDerivAt (fun tt ↦ log (1 + tt * (exp sx - 1) / TT) / sx) _ tt :=
    (((((hasDerivAt_id' _).mul_const (exp sx - 1)).div_const TT).const_add 1).log hne).div_const sx
  rw [hder.deriv]
  ring

/-- The field E(tt) = BB/ln(exp(BB/y) + kk·AA·BB·tt), with initial value y, has the time derivative −kk·AA·E²/(exp(BB/y) + kk·AA·BB·tt). This is −kk·J for the full Fowler–Nordheim law, the denominator being exp(BB/E). -/
theorem full_law_field_transient_derivative (y tt BB AA kk : ℝ) (hy : 0 < y) (htt : 0 < tt) (hBB : 0 < BB) (hAA : 0 < AA)
    (hkk : 0 < kk) (hne : log (exp (BB / y) + kk * AA * BB * tt) ≠ 0) :
    deriv (fun tt ↦ BB / log (exp (BB / y) + kk * AA * BB * tt)) tt = (-kk) * AA * (BB / log (exp (BB / y) + kk * AA * BB * tt)) ^ 2 / (exp (BB / y) + kk * AA * BB * tt) := by
  have hder : HasDerivAt (fun tt ↦ BB / log (exp (BB / y) + kk * AA * BB * tt)) _ tt :=
    (hasDerivAt_const _ BB).fun_div ((((hasDerivAt_id' _).const_mul (kk * AA * BB)).const_add (exp (BB / y))).log (by positivity)) hne
  rw [hder.deriv]
  ring

/-- The derivative of the logarithm of the Fowler–Nordheim current density with respect to the oxide field y is BB/y² + 2/y. -/
theorem log_current_density_field_derivative (y BB AA : ℝ) (hy : 0 < y) (hBB : 0 < BB) (hAA : 0 < AA) :
    deriv (fun y ↦ log (AA * y ^ 2 * exp ((-BB) / y))) y = BB / y ^ 2 + 2 / y := by
  have hder : HasDerivAt (fun y ↦ log (AA * y ^ 2 * exp ((-BB) / y))) _ y :=
    ((((hasDerivAt_id' _).fun_pow 2).const_mul AA).fun_mul ((hasDerivAt_const _ (-BB)).fun_div (hasDerivAt_id' _) (by positivity)).exp).log (by positivity)
  rw [hder.deriv]
  field_simp
  ring

end TunnelCurrentInAFloatingGate
